import Mathlib

/-!
# Fourth-order Bloch–Siegert shift and photon number of the quantum Rabi ground state

The quantum Rabi Hamiltonian (ħ = 1) is H = wc·a†a + (w0/2)σz + g·σx(a + a†), with mode frequency wc, two-level splitting w0 and coupling g, all positive, and Sg = wc + w0. For weak coupling, the ground-state energy −w0/2 + δ obeys the continued fraction δ = −g²/(Sg − δ − 2g²/(2wc − δ − …)). With δ ≈ −g²/Sg, its main denominator is Sg + g²/Sg − g²/wc through order g². Expanding the reciprocal gives δ = −(g²/Sg)[1 + g²·w0/(wc·Sg²)] through order g⁴. By the Hellmann–Feynman theorem, the mean ground-state photon number is ∂δ/∂wc at fixed g and w0; nform denotes its expression through order g⁴. These expansions and the Hellmann–Feynman relation are taken as premises. The resonant formulas use units with wc = w0 = 1, so g there is the coupling divided by the common frequency.
-/

open Real

namespace FourthOrderBlochSiegertShiftAnd

/-- The main denominator of the continued fraction through order g², Sg + g²/Sg − g²/wc, equals Sg·[1 − g²·w0/(wc·Sg²)]. -/
theorem main_denominator_factored (g wc w0 Sg : ℝ) (hg : 0 < g) (hwc : 0 < wc) (hw0 : 0 < w0) (eSg : Sg = wc + w0) :
    Sg + g ^ 2 / Sg - g ^ 2 / wc = Sg * (1 - g ^ 2 * w0 / (wc * Sg ^ 2)) := by
  subst eSg
  field_simp
  ring

/-- The derivative of the fourth-order expression for the ground-state shift with respect to the mode frequency wc, at fixed g and w0, equals the photon-number expression nform = (g²/Sg²)[1 + g²·w0·(4wc + w0)/(wc²·Sg²)]. -/
theorem deriv_ground_shift_wrt_mode_frequency_eq_photon_number (g wc w0 Sg nform : ℝ) (hg : 0 < g) (hwc : 0 < wc) (hw0 : 0 < w0) (eSg : Sg = wc + w0)
    (enform : nform = g ^ 2 / Sg ^ 2 * (1 + g ^ 2 * w0 * (4 * wc + w0) / (wc ^ 2 * Sg ^ 2))) :
    deriv (fun wc ↦ (-(g ^ 2 / (wc + w0))) * (1 + g ^ 2 * w0 / (wc * (wc + w0) ^ 2))) wc = nform := by
  subst enform eSg
  have hder : HasDerivAt (fun wc ↦ (-(g ^ 2 / (wc + w0))) * (1 + g ^ 2 * w0 / (wc * (wc + w0) ^ 2))) _ wc :=
    ((hasDerivAt_const _ (g ^ 2)).fun_div ((hasDerivAt_id' _).add_const w0) (by positivity)).fun_neg.fun_mul (((hasDerivAt_const _ (g ^ 2 * w0)).fun_div ((hasDerivAt_id' _).fun_mul (((hasDerivAt_id' _).add_const w0).fun_pow 2)) (by positivity)).const_add 1)
  rw [hder.deriv]
  field_simp
  ring

/-- On resonance, with wc = w0 = 1, the fourth-order expression for the ground-state shift equals −(g²/2)(1 + g²/4). -/
theorem ground_shift_on_resonance (g : ℝ) (hg : 0 < g) :
    (-(g ^ 2 / (1 + 1))) * (1 + g ^ 2 * 1 / (1 * (1 + 1) ^ 2)) = (-(g ^ 2 / 2)) * (1 + g ^ 2 / 4) := by
  ring

/-- On resonance, with wc = w0 = 1, the fourth-order expression for the ground-state photon number equals (g²/4)(1 + 5g²/4). -/
theorem photon_number_on_resonance (g : ℝ) (hg : 0 < g) :
    g ^ 2 / (1 + 1) ^ 2 * (1 + g ^ 2 * 1 * (4 * 1 + 1) / (1 ^ 2 * (1 + 1) ^ 2)) = g ^ 2 / 4 * (1 + 5 * g ^ 2 / 4) := by
  ring

end FourthOrderBlochSiegertShiftAnd
